import Mathlib

/-!
# Small-separation series of the angular separation constant for one electron bound to a proton and a boron nucleus

One nonrelativistic electron is bound to fixed charges Z₁=1 and Z₂=5 a distance R apart (r in the theorems), in atomic units. With E the energy without nuclear repulsion, p=R√(−E/2) and b=R(Z₂−Z₁). For the lowest σ state, the angular equation in spheroidal coordinates has separation constant λ=−k1/(2−λ−k2/(6−λ−…)), with numerators k1 and k2. Iteration gives λ=−k1/2+k1²/8−k1·k2/24+O(R⁶). L2 and L4 are the terms of λ of order R² and R⁴.

Expanding in Legendre polynomials without an exponential prefactor and wrongly dropping the outer two terms of the five-term recurrence gives instead λ_w=L2+W4+O(R⁶), with fourth-order term W4. D4 is the fourth-order term of the error λ_w−λ. Both series are taken as given.

For Z₁=0, the ground state has b=2p and exactly λ=0. For proton and boron, b=4R, and p≃3R as R→0.
-/

open Real

namespace SmallSeparationSeriesOfTheAngular

/-- At b = 2p, the series of the wrong eigenvalue λ_w through fourth order equals 2p⁴/27. -/
theorem wrong_series_at_b_eq_two_p (p : ℝ) (hp : 0 < p) :
    2 * p ^ 2 / 3 - (2 * p) ^ 2 / 6 + (11 * (2 * p) ^ 4 / 1080 - (2 * p) ^ 2 * p ^ 2 / 45) = 2 * p ^ 4 / 27 := by
  ring

/-- With k1 = (b² − 4p²)/3 and k2 = 4(b² − 16p²)/15, the iterated continued-fraction expression −k1/2 + k1²/8 − k1·k2/24 is the sum of L2 = 2p²/3 − b²/6 and L4 = (b² − 4p²)(11b² + 4p²)/1080. -/
theorem iterated_fraction_eq_second_plus_fourth_order (p b L2 L4 k1 k2 : ℝ) (hp : 0 < p) (hb : 0 < b) (eL2 : L2 = 2 * p ^ 2 / 3 - b ^ 2 / 6)
    (eL4 : L4 = (b ^ 2 - 4 * p ^ 2) * (11 * b ^ 2 + 4 * p ^ 2) / 1080)
    (ek1 : k1 = (b ^ 2 - 4 * p ^ 2) / 3) (ek2 : k2 = 4 * (b ^ 2 - 16 * p ^ 2) / 15) :
    (-k1) / 2 + k1 ^ 2 / 8 - k1 * k2 / 24 = L2 + L4 := by
  subst ek2 ek1 eL4 eL2
  ring

/-- At the same p and b, the wrong fourth-order term W4 = 11b⁴/1080 − b²p²/45 exceeds the correct term L4 by D4 = 2p²(b² + p²)/135. -/
theorem fourth_order_error_of_wrong_series (p b D4 L4 W4 : ℝ) (hp : 0 < p) (hb : 0 < b)
    (eD4 : D4 = 2 * p ^ 2 * (b ^ 2 + p ^ 2) / 135)
    (eL4 : L4 = (b ^ 2 - 4 * p ^ 2) * (11 * b ^ 2 + 4 * p ^ 2) / 1080)
    (eW4 : W4 = 11 * b ^ 4 / 1080 - b ^ 2 * p ^ 2 / 45) :
    W4 - L4 = D4 := by
  subst eW4 eL4 eD4
  ring

/-- At the united-atom values p = 3R and b = 4R, the second-order term 2p²/3 − b²/6 of the separation constant equals 10R²/3. -/
theorem second_order_term_at_united_atom_values (r : ℝ) (hr : 0 < r) :
    2 * (3 * r) ^ 2 / 3 - (4 * r) ^ 2 / 6 = 10 * r ^ 2 / 3 := by
  ring

/-- At the united-atom values p = 3R and b = 4R, the fourth-order error 2p²(b² + p²)/135 in the separation constant equals 10R⁴/3. -/
theorem fourth_order_error_at_united_atom_values (r : ℝ) (hr : 0 < r) :
    2 * (3 * r) ^ 2 * ((4 * r) ^ 2 + (3 * r) ^ 2) / 135 = 10 * r ^ 4 / 3 := by
  ring

end SmallSeparationSeriesOfTheAngular
